import Mathlib

/-!
# Sputter depth profile of a buried layer in the mixing and information-depth model

A layer of pure element A, of thickness d, centred at depth z₀ > w+d/2 in a matrix, is profiled by ion sputtering. The surface stays flat, atomic volumes are equal, there is no preferential sputtering, and a surface zone of constant thickness w (the mixing length) stays homogeneous. Atoms at depth x below the current surface contribute to the signal with weight exp(−x/q), where q is the escape depth; pure A gives signal 1. The variable u = z−z₀ is the eroded depth z measured from the layer centre, and eps = exp(−w/q). For a thin layer (d ≪ w, q), Cdel is the zone's atomic fraction of A for u ≥ −w, and the signal profile, continued to z → −∞, has centroid z₀−Dlt and variance sg2. The theorems take the model's expressions for these quantities and the signal as given.
-/

open Real

namespace SputterDepthProfileOfABuried

/-- The atomic fraction Cdel = (d/w)·exp(−(u+w)/w) of A in the mixing zone, after the zone has taken up a thin layer, satisfies w·dCdel/du = −Cdel. -/
theorem mixing_zone_fraction_satisfies_decay_equation (w d u Cdel : ℝ) (hw : 0 < w) (hd : 0 < d) (eCdel : Cdel = d / w * exp ((-(u + w)) / w)) :
    w * deriv (fun u ↦ d / w * exp ((-(u + w)) / w)) u = -Cdel := by
  subst eCdel
  have hder : HasDerivAt (fun u ↦ d / w * exp ((-(u + w)) / w)) _ u :=
    (((hasDerivAt_id' _).add_const w).fun_neg.div_const w).exp.const_mul (d / w)
  rw [hder.deriv]
  field_simp

/-- The variance sg2 = w² + 2q·Dlt − Dlt² of the thin-layer signal, with centroid shift Dlt = (w+q)·exp(−w/q), equals w² + q² − (q − Dlt)². -/
theorem thin_layer_variance_completed_square (w q eps Dlt sg2 : ℝ) (hw : 0 < w) (hq : 0 < q) (eeps : eps = exp ((-w) / q))
    (eDlt : Dlt = (w + q) * eps) (esg2 : sg2 = w ^ 2 + 2 * q * Dlt - Dlt ^ 2) :
    sg2 = w ^ 2 + q ^ 2 - (q - Dlt) ^ 2 := by
  subst esg2 eDlt eeps
  ring

/-- At fixed escape depth q, the derivative of the centroid shift (w+q)·exp(−w/q) with respect to the mixing length w is −(w/q)·eps. -/
theorem centroid_shift_deriv_mixing_length (w q eps : ℝ) (hw : 0 < w) (hq : 0 < q) (eeps : eps = exp ((-w) / q)) :
    deriv (fun w ↦ (w + q) * exp ((-w) / q)) w = (-(w / q)) * eps := by
  subst eeps
  have hder : HasDerivAt (fun w ↦ (w + q) * exp ((-w) / q)) _ w :=
    ((hasDerivAt_id' _).add_const q).fun_mul ((hasDerivAt_id' _).fun_neg.div_const q).exp
  rw [hder.deriv]
  field_simp
  ring

/-- At fixed mixing length w, the derivative of the centroid shift (w+q)·exp(−w/q) with respect to the escape depth q is (1 + w/q + (w/q)²)·eps. -/
theorem centroid_shift_deriv_escape_depth (w q eps : ℝ) (hw : 0 < w) (hq : 0 < q) (eeps : eps = exp ((-w) / q)) :
    deriv (fun q ↦ (w + q) * exp ((-w) / q)) q = (1 + w / q + (w / q) ^ 2) * eps := by
  subst eeps
  have hder : HasDerivAt (fun q ↦ (w + q) * exp ((-w) / q)) _ q :=
    ((hasDerivAt_id' _).const_add w).fun_mul ((hasDerivAt_const _ (-w)).fun_div (hasDerivAt_id' _) (by positivity)).exp
  rw [hder.deriv]
  field_simp
  ring

/-- The expression 1 − (1−eps)·exp(−(u+w+d/2)/w) − exp((u−d/2)/q) is the signal while the floor of the mixing zone crosses a layer of finite thickness d, that is, for |u+w| < d/2. Its derivative with respect to u at the end of this range, u = −w + d/2, is (1−eps)·exp(−d/w)/w − eps/q. -/
theorem finite_layer_signal_slope_at_end_of_crossing (w q d eps : ℝ) (hw : 0 < w) (hq : 0 < q) (hd : 0 < d) (eeps : eps = exp ((-w) / q)) :
    deriv (fun u ↦ 1 - (1 - exp ((-w) / q)) * exp ((-(u + w + d / 2)) / w) - exp ((u - d / 2) / q)) ((-w) + d / 2) = (1 - eps) * exp ((-d) / w) / w - eps / q := by
  subst eeps
  have hder : HasDerivAt (fun u ↦ 1 - (1 - exp ((-w) / q)) * exp ((-(u + w + d / 2)) / w) - exp ((u - d / 2) / q)) _ ((-w) + d / 2) :=
    ((((((hasDerivAt_id' _).add_const w).add_const (d / 2)).fun_neg.div_const w).exp.const_mul (1 - exp ((-w) / q))).const_sub 1).fun_sub (((hasDerivAt_id' _).sub_const (d / 2)).div_const q).exp
  rw [hder.deriv]
  ring

end SputterDepthProfileOfABuried
